import Mathlib

/-!
# Oxygen neighbours of germanium in GeOₓ

In an oxide GeOₓ with x between 0 and 2, every germanium atom has four bonds, each to oxygen or to another germanium atom, and every oxygen atom joins two germanium atoms. Two arrangements are considered. The mixture consists of GeO₂ regions and Ge regions with a negligible share of boundary atoms; p = x/2 is the fraction of its germanium atoms that lie in GeO₂ and have four oxygen neighbours, while the others have none. In the random-bond oxide, the oxygen atoms are placed at random on the links of a large germanium net, at most one per link, and all placements are equally likely. There d = 2 − x is the number of oxygen atoms missing per germanium atom relative to GeO₂, and a germanium atom has four oxygen neighbours with probability (1 − d/2)⁴.
-/

open Real

namespace OxygenNeighboursOfGermaniumInGeo

/-- In the mixture of GeO₂ and Ge regions, the variance of the number of oxygen neighbours of a germanium atom, taken about the mean 4p, is 16p(1 − p). -/
theorem variance_of_oxygen_neighbours_in_mixture (p : ℝ) (hp : 0 < p) :
    p * (4 - 4 * p) ^ 2 + (1 - p) * (4 * p) ^ 2 = 16 * p * (1 - p) := by
  ring

/-- In the random-bond oxide, the fraction of germanium atoms with fewer than four oxygen neighbours is 2d − 3d²/2 + d³/2 − d⁴/16. -/
theorem reduced_fraction_in_powers_of_oxygen_deficit (d : ℝ) (hd : 0 < d) :
    1 - (1 - d / 2) ^ 4 = 2 * d - 3 * d ^ 2 / 2 + d ^ 3 / 2 - d ^ 4 / 16 := by
  ring

end OxygenNeighboursOfGermaniumInGeo
